import Mathlib

/-!
# Dipole–quadrupole energy and its first correction in a point-charge model of HCl–acetylene

Two rigid, neutral, linear sets of point charges, A (HCl) and centrosymmetric B (acetylene), interact by Coulomb's law at separation R. A has dipole μ_A > 0 and quadrupole Θ_A; B has quadrupole Θ_B > 0, with Θ = Σ charge·(axial position)². Through order R⁻⁵ the multipole energy is E₀(f12 + xs·f22), where E₀ = μ_AΘ_B/(4πε₀R⁴) and xs = Θ_A/(μ_A·R). The dipole–quadrupole and quadrupole–quadrupole angular functions f12 and f22 are taken as given polynomials in ca, cb and w. The axes of A and B have polar angles ta and tb from the direction A→B, with cosines ca and cb, and azimuth difference ph; w (also wang) is the cosine of the angle between the axes. g12 is f12 expressed in these angles, and ubent is the energy divided by E₀ at cb = 1.
-/

open Real

namespace DipoleQuadrupoleEnergyAndItsFirst

/-- With wang = cos ta·cos tb + sin ta·sin tb·cos ph, the dipole–quadrupole angular function equals (3/2)[cos ta·(3cos² tb − 1) − 2 sin ta·sin tb·cos tb·cos ph]. -/
theorem dipole_quadrupole_function_in_angles (ta tb ph wang g12 : ℝ) (ewang : wang = cos ta * cos tb + sin ta * sin tb * cos ph)
    (eg12 : g12 = 3 * (5 * cos ta * (cos tb) ^ 2 - cos ta - 2 * wang * cos tb) / 2) :
    g12 = 3 * (cos ta * (3 * (cos tb) ^ 2 - 1) - 2 * sin ta * sin tb * cos tb * cos ph) / 2 := by
  subst eg12 ewang
  ring

/-- The expression 4ca·f12 − (1 − ca²)·∂f12/∂ca − (w − ca·cb)·∂f12/∂cb from the recurrence that raises the multipole rank on A, with the two derivatives written out as polynomials, equals 2·f22. -/
theorem rank_recurrence_on_f12_gives_twice_f22 (ca cb w f12 f22 : ℝ) (ef12 : f12 = 3 * (5 * ca * cb ^ 2 - ca - 2 * w * cb) / 2)
    (ef22 : f22 = 3 * (1 - 5 * ca ^ 2 - 5 * cb ^ 2 + 35 * ca ^ 2 * cb ^ 2 - 20 * w * ca * cb + 2 * w ^ 2) / 4) :
    4 * ca * f12 - 3 * (1 - ca ^ 2) * (5 * cb ^ 2 - 1) / 2 - 3 * (w - ca * cb) * (5 * ca * cb - w) = 2 * f22 := by
  subst ef22 ef12
  ring

/-- In the T shape, (ca, cb, w) = (1, 0, 0), the energy through order R⁻⁵ is −(3/2)(1 + 2xs) in units of E₀. -/
theorem t_shape_energy_with_first_correction (xs : ℝ) (hxs : 0 < xs) :
    3 * (5 * 1 * 0 ^ 2 - 1 - 2 * 0 * 0) / 2 + xs * (3 * (1 - 5 * 1 ^ 2 - 5 * 0 ^ 2 + 35 * 1 ^ 2 * 0 ^ 2 - 20 * 0 * 1 * 0 + 2 * 0 ^ 2) / 4) = (-3) * (1 + 2 * xs) / 2 := by
  ring

/-- In the linear shape, (ca, cb, w) = (−1, 1, −1), the energy through order R⁻⁵ is −3(1 − 2xs) in units of E₀. -/
theorem linear_shape_energy_with_first_correction (xs : ℝ) (hxs : 0 < xs) :
    3 * (5 * (-1) * 1 ^ 2 - (-1) - 2 * (-1) * 1) / 2 + xs * (3 * (1 - 5 * (-1) ^ 2 - 5 * 1 ^ 2 + 35 * (-1) ^ 2 * 1 ^ 2 - 20 * (-1) * (-1) * 1 + 2 * (-1) ^ 2) / 4) = (-3) * (1 - 2 * xs) := by
  ring

/-- With B along the line of centres, so that cb = 1 and w = ca, the energy through order R⁻⁵ is 3ca + 3xs(3ca² − 1) in units of E₀. -/
theorem energy_with_b_along_line_of_centres (ca xs ubent : ℝ) (hxs : 0 < xs)
    (eubent : ubent = 3 * (5 * ca * 1 ^ 2 - ca - 2 * ca * 1) / 2 + xs * (3 * (1 - 5 * ca ^ 2 - 5 * 1 ^ 2 + 35 * ca ^ 2 * 1 ^ 2 - 20 * ca * ca * 1 + 2 * ca ^ 2) / 4)) :
    ubent = 3 * ca + 3 * xs * (3 * ca ^ 2 - 1) := by
  subst eubent
  ring

/-- For xs > 0, the expression f12 + xs·f22 at cb = 1 and w = ca = −1/(6xs) equals −3xs − 1/(4xs). For xs > 1/6 this is the energy of a bent arrangement through order R⁻⁵, in units of E₀. -/
theorem energy_at_bent_arrangement (xs : ℝ) (hxs : 0 < xs) :
    3 * (5 * ((-1) / (6 * xs)) * 1 ^ 2 - (-1) / (6 * xs) - 2 * ((-1) / (6 * xs)) * 1) / 2 + xs * (3 * (1 - 5 * ((-1) / (6 * xs)) ^ 2 - 5 * 1 ^ 2 + 35 * ((-1) / (6 * xs)) ^ 2 * 1 ^ 2 - 20 * ((-1) / (6 * xs)) * ((-1) / (6 * xs)) * 1 + 2 * ((-1) / (6 * xs)) ^ 2) / 4) = (-3) * xs - 1 / (4 * xs) := by
  field_simp
  ring

/-- The determinant of the symmetric matrix with diagonal entries 1 + 7xs and 6 + 12xs and off-diagonal entry 2 + 8xs equals 2(1 + xs)(1 + 10xs). This is the matrix of the second-order energy change, in units of (3/4)E₀, in the in-plane tilts of A and B from the T shape. -/
theorem t_shape_in_plane_bending_determinant_factorizes (xs : ℝ) (hxs : 0 < xs) :
    (1 + 7 * xs) * (6 + 12 * xs) - (2 + 8 * xs) ^ 2 = 2 * (1 + xs) * (1 + 10 * xs) := by
  ring

end DipoleQuadrupoleEnergyAndItsFirst
